import Mathlib

/-!
# Circular paths and arrival time in a resist whose development rate is linear in depth

A resist develops from a narrow slit at the origin of an insoluble cover. The rate is isotropic and linear in depth z: R = R₀(1+bz). By Fermat's principle the fastest paths are circular arcs, with dθ/ds = b sin θ₀ (s is arc length). Where the arc stays within the resist, the arrival time T satisfies cosh(bR₀T) = C, with C = 1 + b²(x²+z²)/(2(1+bz)).

In the theorems, bs is the relative rate gradient b, taken positive, and Rs is the surface rate R₀. th is the path's angle θ from the depth axis, th0 its launch angle θ₀, and Zp the depth along it. xs and zs are the end point's lateral coordinate x and depth z; Cs is C. ms is m = 1+bD, the rate at the substrate (depth D) divided by R₀.
-/

open Real

namespace CircularPathsAndArrivalTimeIn

/-- The lateral coordinate along the arc, x(θ) = (cos θ₀ − cos θ)/(b sin θ₀), satisfies b sin θ₀ · dx/dθ = sin θ. -/
theorem arc_lateral_coordinate_derivative (bs th th0 : ℝ) (hbs : 0 < bs) (hth : 0 < th) (hth0 : 0 < th0) (hne : bs * sin th0 ≠ 0) :
    bs * sin th0 * deriv (fun th ↦ (cos th0 - cos th) / (bs * sin th0)) th = sin th := by
  have hder : HasDerivAt (fun th ↦ (cos th0 - cos th) / (bs * sin th0)) _ th :=
    ((hasDerivAt_id' _).cos.const_sub (cos th0)).div_const (bs * sin th0)
  rw [hder.deriv]
  grind

/-- The depth along the arc, z(θ) = (sin θ − sin θ₀)/(b sin θ₀), satisfies b sin θ₀ · dz/dθ = cos θ. -/
theorem arc_depth_derivative (bs th th0 : ℝ) (hbs : 0 < bs) (hth : 0 < th) (hth0 : 0 < th0) (hne : bs * sin th0 ≠ 0) :
    bs * sin th0 * deriv (fun th ↦ (sin th - sin th0) / (bs * sin th0)) th = cos th := by
  have hder : HasDerivAt (fun th ↦ (sin th - sin th0) / (bs * sin th0)) _ th :=
    ((hasDerivAt_id' _).sin.sub_const (sin th0)).div_const (bs * sin th0)
  rw [hder.deriv]
  grind

/-- At the depth z = (sin θ − sin θ₀)/(b sin θ₀) on the arc, the ratio sin θ/R, with R = R₀(1 + bz), equals its launch value sin θ₀/R₀. -/
theorem snell_law_along_arc (bs Rs th th0 Zp : ℝ) (hbs : 0 < bs) (hRs : 0 < Rs) (hth : 0 < th) (hth0 : 0 < th0)
    (hne : bs * sin th0 ≠ 0) (hne1 : Rs * (1 + bs * Zp) ≠ 0)
    (eZp : Zp = (sin th - sin th0) / (bs * sin th0)) :
    sin th / (Rs * (1 + bs * Zp)) = sin th0 / Rs := by
  subst eZp
  grind

/-- For positive x and z, the argument C of the arccosh in the arrival time equals (1 + u² + b²x²)/(2u), where u = 1 + bz is the rate relative to its surface value. -/
theorem arrival_time_argument_in_terms_of_relative_rate (xs zs bs Cs : ℝ) (hxs : 0 < xs) (hzs : 0 < zs) (hbs : 0 < bs)
    (eCs : Cs = 1 + bs ^ 2 * (xs ^ 2 + zs ^ 2) / (2 * (1 + bs * zs))) :
    Cs = (1 + (1 + bs * zs) ^ 2 + bs ^ 2 * xs ^ 2) / (2 * (1 + bs * zs)) := by
  subst eCs
  field_simp
  ring

/-- For positive x and z, the derivative of C with respect to the lateral coordinate at fixed depth is ∂C/∂x = b²x/(1 + bz). -/
theorem arrival_time_argument_lateral_derivative (xs zs bs : ℝ) (hxs : 0 < xs) (hzs : 0 < zs) (hbs : 0 < bs) :
    deriv (fun xs ↦ 1 + bs ^ 2 * (xs ^ 2 + zs ^ 2) / (2 * (1 + bs * zs))) xs = bs ^ 2 * xs / (1 + bs * zs) := by
  have hder : HasDerivAt (fun xs ↦ 1 + bs ^ 2 * (xs ^ 2 + zs ^ 2) / (2 * (1 + bs * zs))) _ xs :=
    (((((hasDerivAt_id' _).fun_pow 2).add_const (zs ^ 2)).const_mul (bs ^ 2)).div_const (2 * (1 + bs * zs))).const_add 1
  rw [hder.deriv]
  field_simp
  ring

/-- For positive x and z, the derivative of C with respect to depth at fixed lateral coordinate is ∂C/∂z = b(1 + bz − C)/(1 + bz). -/
theorem arrival_time_argument_depth_derivative (xs zs bs Cs : ℝ) (hxs : 0 < xs) (hzs : 0 < zs) (hbs : 0 < bs)
    (eCs : Cs = 1 + bs ^ 2 * (xs ^ 2 + zs ^ 2) / (2 * (1 + bs * zs))) :
    deriv (fun zs ↦ 1 + bs ^ 2 * (xs ^ 2 + zs ^ 2) / (2 * (1 + bs * zs))) zs = bs * (1 + bs * zs - Cs) / (1 + bs * zs) := by
  subst eCs
  have hder : HasDerivAt (fun zs ↦ 1 + bs ^ 2 * (xs ^ 2 + zs ^ 2) / (2 * (1 + bs * zs))) _ zs :=
    (((((hasDerivAt_id' _).fun_pow 2).const_add (xs ^ 2)).const_mul (bs ^ 2)).fun_div ((((hasDerivAt_id' _).const_mul bs).const_add 1).const_mul 2) (by positivity)).const_add 1
  rw [hder.deriv]
  field_simp
  ring

/-- For m > 0, (m + 1)/(2m) − 1/√m = (1 − 1/√m)²/2. The left side is the expression for the overhang when the front reaches the substrate: the radius of the circular wall minus the cavity's half-width at the surface, both in units of D. -/
theorem overhang_at_clearing_is_half_a_square (ms : ℝ) (hms : 0 < ms) :
    (ms + 1) / (2 * ms) - 1 / √ms = (1 - 1 / √ms) ^ 2 / 2 := by
  grind

end CircularPathsAndArrivalTimeIn
